import Mathlib

/-!
# Two electron traps in series: derivatives of the joint occupation probabilities

Electrons cross an oxide through two traps in series. They enter trap 1 if it is empty, hop to trap 2 if trap 1 is filled and trap 2 is empty, and leave from trap 2. Each trap holds at most one electron, both may be filled at once, and there is no back-flow. The rates are positive and constant, and entry and exit do not depend on the other trap.

In the steady state, x is the fraction of time trap 1 is empty and y the fraction of time trap 2 is filled. The balance of flows then gives the probability 1 − x − y + xy/(x + y) that trap 1 is filled and trap 2 empty, and the probability y²/(x + y) that both are filled. These two expressions are taken as given.
-/

open Real

namespace TwoElectronTrapsInSeriesDerivatives

/-- The partial derivative with respect to x, at fixed y, of the probability that trap 1 is filled and trap 2 empty is −1 + y²/(x + y)². -/
theorem deriv_prob_only_trap1_filled_wrt_trap1_empty (x y : ℝ) (hx : 0 < x) (hy : 0 < y) :
    deriv (fun x ↦ 1 - x - y + x * y / (x + y)) x = (-1) + y ^ 2 / (x + y) ^ 2 := by
  have hder : HasDerivAt (fun x ↦ 1 - x - y + x * y / (x + y)) _ x :=
    (((hasDerivAt_id' _).const_sub 1).sub_const y).fun_add (((hasDerivAt_id' _).mul_const y).fun_div ((hasDerivAt_id' _).add_const y) (by positivity))
  rw [hder.deriv]
  ring

/-- The partial derivative with respect to y, at fixed x, of the probability that trap 1 is filled and trap 2 empty is −1 + x²/(x + y)². -/
theorem deriv_prob_only_trap1_filled_wrt_trap2_filled (x y : ℝ) (hx : 0 < x) (hy : 0 < y) :
    deriv (fun y ↦ 1 - x - y + x * y / (x + y)) y = (-1) + x ^ 2 / (x + y) ^ 2 := by
  have hder : HasDerivAt (fun y ↦ 1 - x - y + x * y / (x + y)) _ y :=
    ((hasDerivAt_id' _).const_sub (1 - x)).fun_add (((hasDerivAt_id' _).const_mul x).fun_div ((hasDerivAt_id' _).const_add x) (by positivity))
  rw [hder.deriv]
  ring

/-- The partial derivative with respect to x, at fixed y, of the probability that both traps are filled is −y²/(x + y)². -/
theorem deriv_prob_both_filled_wrt_trap1_empty (x y : ℝ) (hx : 0 < x) (hy : 0 < y) :
    deriv (fun x ↦ y ^ 2 / (x + y)) x = (-y ^ 2) / (x + y) ^ 2 := by
  have hder : HasDerivAt (fun x ↦ y ^ 2 / (x + y)) _ x :=
    (hasDerivAt_const _ (y ^ 2)).fun_div ((hasDerivAt_id' _).add_const y) (by positivity)
  rw [hder.deriv]
  ring

/-- The partial derivative with respect to y, at fixed x, of the probability that both traps are filled is 1 − x²/(x + y)². -/
theorem deriv_prob_both_filled_wrt_trap2_filled (x y : ℝ) (hx : 0 < x) (hy : 0 < y) :
    deriv (fun y ↦ y ^ 2 / (x + y)) y = 1 - x ^ 2 / (x + y) ^ 2 := by
  have hder : HasDerivAt (fun y ↦ y ^ 2 / (x + y)) _ y :=
    ((hasDerivAt_id' _).fun_pow 2).fun_div ((hasDerivAt_id' _).const_add x) (by positivity)
  rw [hder.deriv]
  field_simp
  ring

end TwoElectronTrapsInSeriesDerivatives
